import Mathlib

/-!
# Vapour flux and reaction sheet in a stagnant gas layer

A condensed source gives off a vapour into a stagnant gas layer of thickness l, while O₂ diffuses in from the outer edge. The state is steady, one-dimensional and isothermal. Both gases are ideal, dilute and follow Fick's law. They react irreversibly to a condensed product, so fast that they do not coexist, and meet only at a thin sheet.

Dm and Dx are the diffusivities of vapour and O₂, ps is the vapour pressure at the source surface, pb the O₂ pressure at the outer edge, r the moles of vapour consumed per mole of O₂, and q = RT the gas constant times temperature. z is the distance from the source. Js = (Dm·ps + r·Dx·pb)/(q·l) is the molar vapour flux per unit area leaving the source, and zf = l·Dm·ps/(Dm·ps + r·Dx·pb) is the distance of the sheet from the source.
-/

open Real

namespace VapourFluxAndReactionSheetIn

/-- The straight line that starts at Dm·ps at the source and falls with distance at the rate q times the vapour flux has the value −r·Dx·pb at the outer edge. -/
theorem combined_pressure_line_at_outer_edge (l Dm Dx ps pb r q : ℝ) (hl : 0 < l) (hDm : 0 < Dm) (hDx : 0 < Dx) (hps : 0 < ps)
    (hpb : 0 < pb) (hr : 0 < r) (hq : 0 < q) :
    Dm * ps - q * ((Dm * ps + r * Dx * pb) / (q * l)) * l = (-r) * Dx * pb := by
  field_simp
  ring

/-- The product of q, the vapour flux Js and the sheet distance zf equals Dm·ps. -/
theorem flux_times_sheet_distance (l Dm Dx ps pb r q Js zf : ℝ) (hl : 0 < l) (hDm : 0 < Dm) (hDx : 0 < Dx) (hps : 0 < ps)
    (hpb : 0 < pb) (hr : 0 < r) (hq : 0 < q) (eJs : Js = (Dm * ps + r * Dx * pb) / (q * l))
    (ezf : zf = l * Dm * ps / (Dm * ps + r * Dx * pb)) :
    q * Js * zf = Dm * ps := by
  subst ezf eJs
  field_simp

/-- For a vapour pressure that falls linearly from ps at the source to zero at the sheet, Fick's law gives the flux Js. -/
theorem fick_flux_of_linear_vapour_profile (z l Dm Dx ps pb r q Js : ℝ) (hz : 0 < z) (hl : 0 < l) (hDm : 0 < Dm) (hDx : 0 < Dx)
    (hps : 0 < ps) (hpb : 0 < pb) (hr : 0 < r) (hq : 0 < q)
    (eJs : Js = (Dm * ps + r * Dx * pb) / (q * l)) :
    (-Dm) * deriv (fun z ↦ ps * (1 - z / (l * Dm * ps / (Dm * ps + r * Dx * pb)))) z / q = Js := by
  subst eJs
  have hder : HasDerivAt (fun z ↦ ps * (1 - z / (l * Dm * ps / (Dm * ps + r * Dx * pb)))) _ z :=
    (((hasDerivAt_id' _).div_const (l * Dm * ps / (Dm * ps + r * Dx * pb))).const_sub 1).const_mul ps
  rw [hder.deriv]
  field_simp

/-- For an O₂ pressure that falls linearly from pb at the outer edge to zero at the sheet, Fick's law gives an O₂ flux towards the source of Js/r. -/
theorem oxygen_flux_towards_sheet_eq_vapour_flux_div_r (z l Dm Dx ps pb r q Js : ℝ) (hz : 0 < z) (hl : 0 < l) (hDm : 0 < Dm) (hDx : 0 < Dx)
    (hps : 0 < ps) (hpb : 0 < pb) (hr : 0 < r) (hq : 0 < q)
    (hne : l - l * Dm * ps / (Dm * ps + r * Dx * pb) ≠ 0)
    (eJs : Js = (Dm * ps + r * Dx * pb) / (q * l)) :
    Dx * deriv (fun z ↦ pb * (z - l * Dm * ps / (Dm * ps + r * Dx * pb)) / (l - l * Dm * ps / (Dm * ps + r * Dx * pb))) z / q = Js / r := by
  subst eJs
  have hder : HasDerivAt (fun z ↦ pb * (z - l * Dm * ps / (Dm * ps + r * Dx * pb)) / (l - l * Dm * ps / (Dm * ps + r * Dx * pb))) _ z :=
    (((hasDerivAt_id' _).sub_const (l * Dm * ps / (Dm * ps + r * Dx * pb))).const_mul pb).div_const (l - l * Dm * ps / (Dm * ps + r * Dx * pb))
  rw [hder.deriv]
  field_simp
  ring

/-- The derivative of the logarithm of the vapour flux with respect to ps, multiplied by ps, equals the relative sheet position zf/l. -/
theorem log_sensitivity_of_flux_to_vapour_pressure (l Dm Dx ps pb r q zf : ℝ) (hl : 0 < l) (hDm : 0 < Dm) (hDx : 0 < Dx) (hps : 0 < ps)
    (hpb : 0 < pb) (hr : 0 < r) (hq : 0 < q)
    (ezf : zf = l * Dm * ps / (Dm * ps + r * Dx * pb)) :
    ps * deriv (fun ps ↦ log ((Dm * ps + r * Dx * pb) / (q * l))) ps = zf / l := by
  subst ezf
  have hder : HasDerivAt (fun ps ↦ log ((Dm * ps + r * Dx * pb) / (q * l))) _ ps :=
    ((((hasDerivAt_id' _).const_mul Dm).add_const (r * Dx * pb)).div_const (q * l)).log (by positivity)
  rw [hder.deriv]
  field_simp

/-- The derivative of the logarithm of the vapour flux with respect to pb, multiplied by pb, equals 1 − zf/l. -/
theorem log_sensitivity_of_flux_to_oxygen_pressure (l Dm Dx ps pb r q zf : ℝ) (hl : 0 < l) (hDm : 0 < Dm) (hDx : 0 < Dx) (hps : 0 < ps)
    (hpb : 0 < pb) (hr : 0 < r) (hq : 0 < q)
    (ezf : zf = l * Dm * ps / (Dm * ps + r * Dx * pb)) :
    pb * deriv (fun pb ↦ log ((Dm * ps + r * Dx * pb) / (q * l))) pb = 1 - zf / l := by
  subst ezf
  have hder : HasDerivAt (fun pb ↦ log ((Dm * ps + r * Dx * pb) / (q * l))) _ pb :=
    ((((hasDerivAt_id' _).const_mul (r * Dx)).const_add (Dm * ps)).div_const (q * l)).log (by positivity)
  rw [hder.deriv]
  field_simp
  ring

end VapourFluxAndReactionSheetIn
